import Mathlib

/-!
# Flux dependence of the energy levels of a charged particle on a circle

A particle of mass Mr and charge q moves freely on a circle of radius Rr that encloses a static magnetic flux Phi. Wave functions are periodic and the field enters by minimal coupling. The symbol hb is the reduced Planck constant ħ, and qa > 0 is the magnitude of a negative charge, q = −qa. The flux quantum is Φ₀ = 2π·hb/qa.

The kinetic angular momentum has eigenvalues hb·(k + f), with k an integer and offset f = −q·Phi/(2π·hb). The energy levels are Eₖ = hb²·(k + f)²/(2·Mr·Rr²). The electric current in level k is −dEₖ/dPhi at fixed k; positive current and positive flux are related by the right-hand rule. These expressions for f, the levels and the current are taken as given. The theorems rewrite f and evaluate −dEₖ/dPhi for k = 0 and k = −1.
-/

open Real

namespace FluxDependenceOfTheEnergyLevels

/-- For a negative charge q = −qa, the angular momentum offset f = −q·Phi/(2π·hb) equals Phi/Φ₀, the flux in units of the flux quantum. -/
theorem offset_eq_flux_over_flux_quantum_for_negative_charge (Phi hb qa : ℝ) (hhb : 0 < hb) (hqa : 0 < qa) :
    (-(-qa)) * Phi / (2 * π * hb) = Phi / (2 * π * hb / qa) := by
  field_simp

/-- For either sign of the charge, the current −dE₀/dPhi of the level k = 0 equals −q²·Phi/(4π²·Mr·Rr²). -/
theorem level_zero_current_linear_in_flux (q Phi hb Mr Rr : ℝ) (hhb : 0 < hb) (hMr : 0 < Mr) (hRr : 0 < Rr) :
    -deriv (fun Phi ↦ hb ^ 2 * (0 + (-q) * Phi / (2 * π * hb)) ^ 2 / (2 * Mr * Rr ^ 2)) Phi = (-q ^ 2) * Phi / (4 * π ^ 2 * Mr * Rr ^ 2) := by
  have hder : HasDerivAt (fun Phi ↦ hb ^ 2 * (0 + (-q) * Phi / (2 * π * hb)) ^ 2 / (2 * Mr * Rr ^ 2)) _ Phi :=
    ((((((hasDerivAt_id' _).const_mul (-q)).div_const (2 * π * hb)).const_add 0).fun_pow 2).const_mul (hb ^ 2)).div_const (2 * Mr * Rr ^ 2)
  rw [hder.deriv]
  grind

/-- For a negative charge q = −qa at half a flux quantum, Phi = π·hb/qa, the current −dE₀/dPhi of the level k = 0 equals −qa·hb/(4π·Mr·Rr²). -/
theorem level_zero_current_at_half_flux_quantum (hb Mr Rr qa : ℝ) (hhb : 0 < hb) (hMr : 0 < Mr) (hRr : 0 < Rr) (hqa : 0 < qa) :
    -deriv (fun Phi ↦ hb ^ 2 * (0 + (-(-qa)) * Phi / (2 * π * hb)) ^ 2 / (2 * Mr * Rr ^ 2)) (π * hb / qa) = (-qa) * hb / (4 * π * Mr * Rr ^ 2) := by
  have hder : HasDerivAt (fun Phi ↦ hb ^ 2 * (0 + (-(-qa)) * Phi / (2 * π * hb)) ^ 2 / (2 * Mr * Rr ^ 2)) _ (π * hb / qa) :=
    ((((((hasDerivAt_id' _).const_mul (-(-qa))).div_const (2 * π * hb)).const_add 0).fun_pow 2).const_mul (hb ^ 2)).div_const (2 * Mr * Rr ^ 2)
  rw [hder.deriv]
  field_simp
  ring

/-- For a negative charge q = −qa at half a flux quantum, Phi = π·hb/qa, the current −dE₋₁/dPhi of the level k = −1 equals +qa·hb/(4π·Mr·Rr²). -/
theorem level_minus_one_current_at_half_flux_quantum (hb Mr Rr qa : ℝ) (hhb : 0 < hb) (hMr : 0 < Mr) (hRr : 0 < Rr) (hqa : 0 < qa) :
    -deriv (fun Phi ↦ hb ^ 2 * ((-1) + (-(-qa)) * Phi / (2 * π * hb)) ^ 2 / (2 * Mr * Rr ^ 2)) (π * hb / qa) = qa * hb / (4 * π * Mr * Rr ^ 2) := by
  have hder : HasDerivAt (fun Phi ↦ hb ^ 2 * ((-1) + (-(-qa)) * Phi / (2 * π * hb)) ^ 2 / (2 * Mr * Rr ^ 2)) _ (π * hb / qa) :=
    ((((((hasDerivAt_id' _).const_mul (-(-qa))).div_const (2 * π * hb)).const_add (-1)).fun_pow 2).const_mul (hb ^ 2)).div_const (2 * Mr * Rr ^ 2)
  rw [hder.deriv]
  field_simp
  ring

end FluxDependenceOfTheEnergyLevels
